import Mathlib

/-!
# Triple modular redundancy: reliability, gain over one module and mean life

A triple modular redundancy (TMR) system consists of three identical modules, which fail independently and are not repaired, and a perfect voter. It works exactly when at least two modules work. The symbol r is the reliability of one module, the probability that it still works at a given time, and q = 1 − r is its failure probability. Counting states gives the TMR reliability 3r² − 2r³. For the mean life, each module is assumed to have the constant hazard (failure rate among survivors) lam, so survivors are as good as new and one module has mean life 1/lam. The first failure then occurs with hazard 3·lam, and the second, which ends the system's life, with hazard 2·lam. These probabilistic results are taken as given, and the theorems prove algebraic identities between the resulting expressions for positive r and lam.
-/

open Real

namespace TripleModularRedundancyReliabilityGainOver

/-- One minus the TMR failure probability 3q² − 2q³, with q = 1 − r, equals the TMR reliability 3r² − 2r³. -/
theorem tmr_failure_probability_complements_reliability (r : ℝ) (hr : 0 < r) :
    1 - (3 * (1 - r) ^ 2 - 2 * (1 - r) ^ 3) = 3 * r ^ 2 - 2 * r ^ 3 := by
  ring

/-- The probability (1 − r)r² that the vote rescues the output (module 1 has failed, the other two work), minus the probability r(1 − r)² that it spoils the output (only module 1 works), equals r(1 − r)(2r − 1). -/
theorem rescue_minus_spoil_probability_factored (r : ℝ) (hr : 0 < r) :
    (1 - r) * r ^ 2 - r * (1 - r) ^ 2 = r * (1 - r) * (2 * r - 1) := by
  ring

/-- The TMR reliability 3r² − 2r³ minus the reliability r of a single module equals r(1 − r)(2r − 1). -/
theorem tmr_reliability_gain_factored (r : ℝ) (hr : 0 < r) :
    3 * r ^ 2 - 2 * r ^ 3 - r = r * (1 - r) * (2 * r - 1) := by
  ring

/-- The mean time 1/(3·lam) to the first module failure and the further mean time 1/(2·lam) to the second add up to 5/(6·lam), the mean life of the TMR system. -/
theorem tmr_mean_life_as_sum_of_stages (lam : ℝ) (hlam : 0 < lam) :
    1 / (3 * lam) + 1 / (2 * lam) = 5 / (6 * lam) := by
  ring

end TripleModularRedundancyReliabilityGainOver
